import Mathlib

/-!
# Crooks fluctuation relation in a harmonic cage model of methane in liquid ethane

Methane in liquid ethane is modelled by a cage displacement x with energy ks·x²/2 + lam·(us−fs·x): ks is the stiffness, us methane's energy at x=0, fs its outward force. Starting from equilibrium, the coupling lam goes 0→1 (insertion) or back (deletion) in ns equal switches; bs=1/(k_B·T), s²=1/(bs·ks), ΔF=us−fs²/(2·ks). Between switches, Ornstein–Uhlenbeck relaxations multiply the mean offset from the well centre by a.

For three switches, x0, x1, x2 are successive positions, m1, m2 the centres at lam=1/3, 2/3, Wp the insertion work, Qp the heat absorbed, and lnMF, lnMR the summed log transition densities of the forward and reversed paths, omitting their common normalisation.

Sg stands for Σa^|j−k| over j,k=0,…,ns−1, Ds for the mean dissipated work, w for a work value. Depending on the theorem, y is the displacement, the offset (yp after relaxing), or ΔF.
-/

open Real

namespace CrooksFluctuationRelationInAHarmonic

/-- At coupling lam, the energy as a function of the cage displacement y is a parabola of stiffness ks centred at lam·fs/ks, with minimum value lam·us − lam²·fs²/(2·ks). -/
theorem cage_energy_completed_square (y us ks fs lam : ℝ) (hks : 0 < ks) (hfs : 0 < fs) (hlam : 0 < lam) :
    ks * y ^ 2 / 2 + lam * (us - fs * y) = ks * (y - lam * fs / ks) ^ 2 / 2 + lam * us - lam ^ 2 * fs ^ 2 / (2 * ks) := by
  field_simp
  ring

/-- For a relaxation from offset y to offset yp, the negated exponents of the equilibrium Gaussian and of the transition density add to (y² − 2·a·y·yp + yp²)/(2·s²·(1 − a²)), which is symmetric in y and yp. -/
theorem relaxation_exponent_symmetric_in_offsets (y yp s a : ℝ) (hs : 0 < s) (ha : 0 < a) (hne : 2 * s ^ 2 * (1 - a ^ 2) ≠ 0) :
    y ^ 2 / (2 * s ^ 2) + (yp - a * y) ^ 2 / (2 * s ^ 2 * (1 - a ^ 2)) = (y ^ 2 - 2 * a * y * yp + yp ^ 2) / (2 * s ^ 2 * (1 - a ^ 2)) := by
  grind

/-- Along an insertion path with three switches, work plus heat equals the energy at full coupling at x2 minus the energy at zero coupling at x0. -/
theorem first_law_for_three_switch_path (x0 x1 x2 us ks fs Qp Wp : ℝ) (hks : 0 < ks) (hfs : 0 < fs)
    (eQp : Qp = ks * x1 ^ 2 / 2 + (us - fs * x1) / 3 - (ks * x0 ^ 2 / 2 + (us - fs * x0) / 3) + (ks * x2 ^ 2 / 2 + 2 * (us - fs * x2) / 3) - (ks * x1 ^ 2 / 2 + 2 * (us - fs * x1) / 3))
    (eWp : Wp = us - fs * (x0 + x1 + x2) / 3) :
    Wp + Qp = ks * x2 ^ 2 / 2 + us - fs * x2 - ks * x0 ^ 2 / 2 := by
  subst eWp eQp
  ring

/-- For the two relaxations of a three-switch path, the logarithm of the ratio of the forward to the reversed product of transition densities equals −bs times the heat absorbed. -/
theorem three_switch_log_transition_ratio_eq_neg_beta_heat (x0 x1 x2 us ks fs bs a Qp m1 m2 lnMF lnMR : ℝ) (hks : 0 < ks) (hfs : 0 < fs)
    (hbs : 0 < bs) (ha : 0 < a) (hne : 2 * (1 - a ^ 2) ≠ 0)
    (eQp : Qp = ks * x1 ^ 2 / 2 + (us - fs * x1) / 3 - (ks * x0 ^ 2 / 2 + (us - fs * x0) / 3) + (ks * x2 ^ 2 / 2 + 2 * (us - fs * x2) / 3) - (ks * x1 ^ 2 / 2 + 2 * (us - fs * x1) / 3))
    (em1 : m1 = fs / (3 * ks)) (em2 : m2 = 2 * fs / (3 * ks))
    (elnMF : lnMF = (-bs) * ks * ((x1 - m1 - a * (x0 - m1)) ^ 2 + (x2 - m2 - a * (x1 - m2)) ^ 2) / (2 * (1 - a ^ 2)))
    (elnMR : lnMR = (-bs) * ks * ((x1 - m2 - a * (x2 - m2)) ^ 2 + (x0 - m1 - a * (x1 - m1)) ^ 2) / (2 * (1 - a ^ 2))) :
    lnMF - lnMR = (-bs) * Qp := by
  subst elnMR elnMF em2 em1 eQp
  grind

/-- For three switches, the exponent of the forward path density minus that of the reversed path density, each including its equilibrium starting Gaussian, equals bs·(Wp − ΔF), with ΔF = us − fs²/(2·ks). -/
theorem three_switch_log_path_ratio_eq_beta_work_minus_free_energy (x0 x1 x2 us ks fs bs a Wp m1 m2 lnMF lnMR : ℝ) (hks : 0 < ks) (hfs : 0 < fs)
    (hbs : 0 < bs) (ha : 0 < a) (hne : 2 * (1 - a ^ 2) ≠ 0)
    (eWp : Wp = us - fs * (x0 + x1 + x2) / 3) (em1 : m1 = fs / (3 * ks))
    (em2 : m2 = 2 * fs / (3 * ks))
    (elnMF : lnMF = (-bs) * ks * ((x1 - m1 - a * (x0 - m1)) ^ 2 + (x2 - m2 - a * (x1 - m2)) ^ 2) / (2 * (1 - a ^ 2)))
    (elnMR : lnMR = (-bs) * ks * ((x1 - m2 - a * (x2 - m2)) ^ 2 + (x0 - m1 - a * (x1 - m1)) ^ 2) / (2 * (1 - a ^ 2))) :
    (-bs) * ks * x0 ^ 2 / 2 + lnMF - ((-bs) * ks * (x2 - fs / ks) ^ 2 / 2 + lnMR) = bs * (Wp - (us - fs ^ 2 / (2 * ks))) := by
  subst elnMR elnMF em2 em1 eWp
  grind

/-- The expression for the mean insertion work, us minus fs/ns times the summed well centres and mean offsets, equals ΔF plus the dissipation term fs²/(2·ks)·Sg/ns². -/
theorem mean_insertion_work_eq_free_energy_plus_dissipation (us ks fs ns Sg : ℝ) (hks : 0 < ks) (hfs : 0 < fs) (hns : 0 < ns) (hSg : 0 < Sg) :
    us - fs / ns * (fs / (ns * ks)) * (ns * (ns - 1) / 2 - (Sg - ns) / 2) = us - fs ^ 2 / (2 * ks) + fs ^ 2 / (2 * ks) * Sg / ns ^ 2 := by
  field_simp
  ring

/-- The expression for the mean deletion work, −us plus fs/ns times the summed well centres and mean offsets, equals −ΔF plus the same dissipation term fs²/(2·ks)·Sg/ns². -/
theorem mean_deletion_work_eq_neg_free_energy_plus_dissipation (us ks fs ns Sg : ℝ) (hks : 0 < ks) (hfs : 0 < fs) (hns : 0 < ns) (hSg : 0 < Sg) :
    (-us) + fs / ns * (fs / (ns * ks)) * (ns * (ns + 1) / 2 + (Sg - ns) / 2) = (-(us - fs ^ 2 / (2 * ks))) + fs ^ 2 / (2 * ks) * Sg / ns ^ 2 := by
  field_simp
  ring

/-- With y standing for ΔF, take Gaussian insertion and deletion work densities with means y + Ds and −y + Ds and common variance 2·Ds/bs. The exponent of the first at w minus that of the second at −w equals bs·(w − y). -/
theorem gaussian_work_exponents_satisfy_crooks_relation (y w bs Ds : ℝ) (hbs : 0 < bs) (hDs : 0 < Ds) :
    bs * ((w - y + Ds) ^ 2 - (w - y - Ds) ^ 2) / (4 * Ds) = bs * (w - y) := by
  field_simp
  ring

end CrooksFluctuationRelationInAHarmonic
